import Mathlib

/-!
# Spin-temperature populations and flip-flop probabilities for electron spin 1/2 and nuclear spin 1

An atom with electron spin S = 1/2 and nuclear spin I = 1 models deuterium polarised by spin-exchange collisions. Its Hamiltonian is A I·S + Δ S_z, with hyperfine constant A > 0 and electron Zeeman splitting Δ.

In the stationary state the nuclear sublevels m = 1, 0, −1 have populations proportional to exp(βm), where β is the dimensionless inverse spin temperature. P = 2⟨S_z⟩ is the electron polarisation, z = exp(β) = (1 + P)/(1 − P) is the population ratio of neighbouring sublevels, and Z1 = z + 1 + 1/z is the nuclear partition function.

The dimensionless magnetic field is xs = 2Δ/(3A). The time-averaged electron–nucleus flip-flop probabilities in the doublets with total spin projection +1/2 and −1/2 are wps and wms, respectively. The expressions for z, Z1, wps and wms are taken as premises.
-/

open Real

namespace SpinTemperaturePopulationsAndFlipFlop

/-- In the spin-temperature state with electron polarisation P, the population z/Z1 of the nuclear sublevel m = 1 equals (1 + P)²/(3 + P²). -/
theorem nuclear_population_m_plus_one (P z Z1 : ℝ) (hP : 0 < P) (hne : 1 - P ≠ 0) (hne1 : z ≠ 0) (hne2 : Z1 ≠ 0)
    (ez : z = (1 + P) / (1 - P)) (eZ1 : Z1 = z + 1 + 1 / z) :
    z / Z1 = (1 + P) ^ 2 / (3 + P ^ 2) := by
  subst eZ1 ez
  grind

/-- In the spin-temperature state with electron polarisation P, the population 1/Z1 of the nuclear sublevel m = 0 equals (1 − P²)/(3 + P²). -/
theorem nuclear_population_m_zero (P z Z1 : ℝ) (hP : 0 < P) (hne : 1 - P ≠ 0) (hne1 : z ≠ 0) (hne2 : Z1 ≠ 0)
    (ez : z = (1 + P) / (1 - P)) (eZ1 : Z1 = z + 1 + 1 / z) :
    1 / Z1 = (1 - P ^ 2) / (3 + P ^ 2) := by
  subst eZ1 ez
  grind

/-- In the spin-temperature state with electron polarisation P, the population 1/(z·Z1) of the nuclear sublevel m = −1 equals (1 − P)²/(3 + P²). -/
theorem nuclear_population_m_minus_one (P z Z1 : ℝ) (hP : 0 < P) (hne : 1 - P ≠ 0) (hne1 : z ≠ 0) (hne2 : z * Z1 ≠ 0)
    (ez : z = (1 + P) / (1 - P)) (eZ1 : Z1 = z + 1 + 1 / z) :
    1 / (z * Z1) = (1 - P) ^ 2 / (3 + P ^ 2) := by
  subst eZ1 ez
  grind

/-- The reciprocals of the flip-flop probabilities wps = 4/(9 + 6·xs + 9·xs²) and wms = 4/(9 − 6·xs + 9·xs²) add up to (9/2)(1 + xs²). -/
theorem sum_of_reciprocal_flip_flop_probabilities (xs wms wps : ℝ) (hxs : 0 < xs) (hne : 9 - 6 * xs + 9 * xs ^ 2 ≠ 0) (hne1 : wms ≠ 0)
    (ewms : wms = 4 / (9 - 6 * xs + 9 * xs ^ 2)) (ewps : wps = 4 / (9 + 6 * xs + 9 * xs ^ 2)) :
    1 / wps + 1 / wms = 9 / 2 * (1 + xs ^ 2) := by
  subst ewps ewms
  field_simp
  ring

end SpinTemperaturePopulationsAndFlipFlop
